import Mathlib

/-!
# Unselected-cell voltages in a resistive crosspoint array during a write

An HfO₂ resistive crosspoint array has at least two rows and two columns, with one two-terminal cell at each crossing. The lines have no resistance, and each is held at a fixed potential. A cell's voltage is its row potential minus its column potential.

During a write, the selected row is at the write voltage Vs > 0 and the selected column is at 0. All unselected rows are at the potential a, and all unselected columns are at the potential b. The unselected cells fall into three groups: the other cells on the selected row see v₁ = Vs − b, the other cells on the selected column see v₂ = a, and the cells on neither selected line see v₃ = a − b. The theorems are algebraic identities for these three voltages, written out in terms of Vs, a and b.
-/

open Real

namespace UnselectedCellVoltagesInAResistive

/-- For any biases a and b, the three unselected-cell voltages satisfy v₁ + v₂ − v₃ = Vs. -/
theorem half_selected_voltages_minus_third_voltage_eq_write_voltage (Vs a b : ℝ) (hVs : 0 < Vs) :
    Vs - b + a - (a - b) = Vs := by
  ring

/-- For any biases a and b, the sum v₁² + v₂² + v₃² equals Vs²/3 plus the sum of the squared deviations of v₁, v₂ and v₃ from Vs/3, Vs/3 and −Vs/3, respectively. -/
theorem sum_sq_cell_voltages_eq_third_of_write_voltage_sq_add_sq_deviations (Vs a b : ℝ) (hVs : 0 < Vs) :
    (Vs - b) ^ 2 + a ^ 2 + (a - b) ^ 2 = Vs ^ 2 / 3 + (Vs - b - Vs / 3) ^ 2 + (a - Vs / 3) ^ 2 + (a - b + Vs / 3) ^ 2 := by
  ring

end UnselectedCellVoltagesInAResistive
